import Mathlib

/-!
# Focusing energy of a collision sequence in a row of atoms

Equal atoms of mass `mass` stand at rest in a straight row, with distance d between neighbouring sites. Two atoms at separation r have the repulsive potential energy q·exp(−r/x), where q > 0 is the potential strength and x > 0 is the screening length. One atom moves with speed v at a small angle to the row and strikes the next. The collision is treated as one of smooth hard spheres whose diameter is the distance of closest approach in a head-on collision at the same energy, with the atoms starting from infinite separation. In this model the focusing energy is 2q·exp(−d/(2x)), the kinetic energy at which the angle to the row keeps its size, to first order, from one atom to the next.
-/

open Real

namespace FocusingEnergyOfACollisionSequence

/-- For an atom of speed v and an equal atom at rest, the kinetic energy minus the energy of the centre-of-mass motion, which has speed v/2, is half the kinetic energy. -/
theorem kinetic_energy_sub_center_of_mass_energy_eq_half (v mass : ℝ) (hv : 0 < v) (hmass : 0 < mass) :
    mass * v ^ 2 / 2 - 2 * mass * (v / 2) ^ 2 / 2 = mass * v ^ 2 / 2 / 2 := by
  ring

/-- At fixed d and q, the screening length x times the derivative with respect to x of the logarithm of the focusing energy equals d/(2x). -/
theorem screening_length_mul_deriv_log_focusing_energy (x d q : ℝ) (hx : 0 < x) (hd : 0 < d) (hq : 0 < q) :
    x * deriv (fun x ↦ log (2 * q * exp ((-d) / (2 * x)))) x = d / (2 * x) := by
  have hder : HasDerivAt (fun x ↦ log (2 * q * exp ((-d) / (2 * x)))) _ x :=
    (((hasDerivAt_const _ (-d)).fun_div ((hasDerivAt_id' _).const_mul 2) (by positivity)).exp.const_mul (2 * q)).log (by positivity)
  rw [hder.deriv]
  field_simp
  ring

end FocusingEnergyOfACollisionSequence
